import Mathlib

/-!
# Effective permittivities of a fine-pitch grating for TE and TM light

Light falls normally on a grating of absorbing lines with pitch p far below the wavelength; k₀ is the vacuum wavenumber. The symbols ea and eg are the relative permittivities of lines and gaps, and u is the fraction of the period filled by a line. The theorems take ea, eg and u real and positive, although an absorber's permittivity is complex.

The squared index X of the fundamental mode obeys

u(ea − X)/w_a + (1 − u)(eg − X)/w_g + (k₀p)²C(X)/12 + O((k₀p)⁴) = 0,

with C(X) = u³(ea − X)²/w_a + (1 − u)³(eg − X)²/w_g. For TE light (electric field along the lines), w_a = w_g = 1. For TM light (magnetic field along the lines), w_a = ea and w_g = eg. The root X at vanishing pitch is the effective permittivity.
-/

open Real

namespace EffectivePermittivitiesOfAFinePitch

/-- The weighted arithmetic mean X = u·ea + (1 − u)·eg satisfies the TE mode equation at vanishing pitch, u(ea − X) = −(1 − u)(eg − X). -/
theorem arithmetic_mean_solves_te_zero_pitch_equation (ea eg u : ℝ) (hea : 0 < ea) (heg : 0 < eg) (hu : 0 < u) :
    u * (ea - (u * ea + (1 - u) * eg)) = (-(1 - u)) * (eg - (u * ea + (1 - u) * eg)) := by
  ring

/-- The weighted harmonic mean X = 1/(u/ea + (1 − u)/eg), with non-zero denominator, satisfies the TM mode equation at vanishing pitch, u(ea − X)/ea = −(1 − u)(eg − X)/eg. -/
theorem harmonic_mean_solves_tm_zero_pitch_equation (ea eg u : ℝ) (hea : 0 < ea) (heg : 0 < eg) (hu : 0 < u)
    (hne : u / ea + (1 - u) / eg ≠ 0) :
    u * (ea - 1 / (u / ea + (1 - u) / eg)) / ea = (-(1 - u)) * (eg - 1 / (u / ea + (1 - u) / eg)) / eg := by
  grind

/-- The TE effective permittivity (the arithmetic mean) minus the TM effective permittivity (the harmonic mean) equals u(1 − u)(ea − eg)²/(u·eg + (1 − u)·ea), provided the denominators are non-zero. -/
theorem te_minus_tm_effective_permittivity (ea eg u : ℝ) (hea : 0 < ea) (heg : 0 < eg) (hu : 0 < u)
    (hne : u / ea + (1 - u) / eg ≠ 0) (hne1 : u * eg + (1 - u) * ea ≠ 0) :
    u * ea + (1 - u) * eg - 1 / (u / ea + (1 - u) / eg) = u * (1 - u) * (ea - eg) ^ 2 / (u * eg + (1 - u) * ea) := by
  grind

/-- For TE light, the coefficient C(X) of (k₀p)²/12 in the mode equation, evaluated at the arithmetic mean X = u·ea + (1 − u)·eg, equals u²(1 − u)²(ea − eg)². -/
theorem te_pitch_correction_coefficient_closed_form (ea eg u : ℝ) (hea : 0 < ea) (heg : 0 < eg) (hu : 0 < u) :
    u ^ 3 * (ea - (u * ea + (1 - u) * eg)) ^ 2 + (1 - u) ^ 3 * (eg - (u * ea + (1 - u) * eg)) ^ 2 = u ^ 2 * (1 - u) ^ 2 * (ea - eg) ^ 2 := by
  ring

end EffectivePermittivitiesOfAFinePitch
